import Mathlib

/-!
# Correlated errors of activation enthalpy and entropy in Eyring fits

Activation enthalpy H and entropy S, both temperature-independent, are fitted to rate constants k by unweighted least squares of ln(kh/(k_B T)) against 1/T (Eyring equation). The n temperatures are exact and not all equal; the errors in ln k are uncorrelated, with zero mean and common variance σ².

Here xb is the mean of the inverse measurement temperatures, sx their standard deviation (divisor n), lo and hi the lowest and highest measurement temperatures, and tt the temperature at which the Gibbs energy G = H − tt·S is evaluated.

In units of R²σ²/n, with R the gas constant, the fit gives Var H = 1/sx², Cov(H, S) = xb/sx² and Var S = (xb² + sx²)/sx². The correlation coefficient ρ of the fitted H and S is at least 2√(lo·hi)/(lo + hi). These results are taken as given; the theorems prove two algebraic steps based on them.
-/

open Real

namespace CorrelatedErrorsOfActivationEnthalpyAnd

/-- For positive xb, sx and tt, the expression Var H − 2·tt·Cov(H, S) + tt²·Var S for the variance of the fitted Gibbs energy, in units of R²σ²/n, equals tt²·[1 + (1/tt − xb)²/sx²]. -/
theorem gibbs_energy_variance_centred_form (xb sx tt : ℝ) (hxb : 0 < xb) (hsx : 0 < sx) (htt : 0 < tt) :
    (1 - 2 * tt * xb + tt ^ 2 * (xb ^ 2 + sx ^ 2)) / sx ^ 2 = tt ^ 2 * (1 + (1 / tt - xb) ^ 2 / sx ^ 2) := by
  field_simp
  ring

/-- For positive temperatures lo and hi, one minus 4·lo·hi/(lo + hi)², the square of the lower bound on the enthalpy–entropy correlation, equals ((hi − lo)/(hi + lo))². -/
theorem one_minus_squared_correlation_bound_eq_squared_relative_range (lo hi : ℝ) (hlo : 0 < lo) (hhi : 0 < hi) :
    1 - 4 * lo * hi / (lo + hi) ^ 2 = ((hi - lo) / (hi + lo)) ^ 2 := by
  field_simp
  ring

end CorrelatedErrorsOfActivationEnthalpyAnd
